import Mathlib

/-!
# Adatom supersaturation near a grain boundary

Adatoms on a growing crystalline film occupy equivalent surface sites, at most one per site, without further interaction. Sr is the ratio of their density to the density in equilibrium with the stress-free crystal, and q is the equilibrium coverage (fraction of sites occupied). Their chemical potential relative to that crystal, divided by kT, is ln Sr + ln((1 − q)/(1 − Sr·q)); the second logarithm is the site-exclusion term.

A straight grain boundary meets the surface at x = 0, and a parallel step lies at x = l. Vapour delivers f atoms per area and time. Adatoms diffuse with coefficient D, without re-evaporation or island formation. The step holds the equilibrium density ne, and j atoms per boundary length and time enter the boundary from this side. The steady adatom density is taken as n(x) = ne + f(l² − x²)/(2D) − j(l − x)/D.
-/

open Real

namespace AdatomSupersaturationNearAGrainBoundary

/-- The derivative of the site-exclusion term with respect to the equilibrium coverage, taken at zero coverage, is Sr − 1. -/
theorem deriv_site_exclusion_term_at_zero_coverage (Sr : ℝ) (hSr : 0 < Sr) (hne : 1 - Sr * 0 ≠ 0) :
    deriv (fun q ↦ log ((1 - q) / (1 - Sr * q))) 0 = Sr - 1 := by
  have hder : HasDerivAt (fun q ↦ log ((1 - q) / (1 - Sr * q))) _ 0 :=
    (((hasDerivAt_id' _).const_sub 1).fun_div (((hasDerivAt_id' _).const_mul Sr).const_sub 1) (by positivity)).log (by positivity)
  rw [hder.deriv]
  ring

/-- For the given density profile, the diffusion coefficient times the density gradient at the grain boundary equals the current j entering the boundary from this side. -/
theorem diffusion_current_at_boundary_eq_insertion_current (f D j l ne : ℝ) (hf : 0 < f) (hD : 0 < D) (hj : 0 < j) (hl : 0 < l) (hne : 0 < ne) :
    D * deriv (fun x ↦ ne + f * (l ^ 2 - x ^ 2) / (2 * D) - j * (l - x) / D) 0 = j := by
  have hder : HasDerivAt (fun x ↦ ne + f * (l ^ 2 - x ^ 2) / (2 * D) - j * (l - x) / D) _ 0 :=
    ((((((hasDerivAt_id' _).fun_pow 2).const_sub (l ^ 2)).const_mul f).div_const (2 * D)).const_add ne).fun_sub ((((hasDerivAt_id' _).const_sub l).const_mul j).div_const D)
  rw [hder.deriv]
  field_simp
  ring

/-- At the step, the given density profile takes the equilibrium value ne. -/
theorem adatom_density_at_step_eq_equilibrium_density (f D j l ne : ℝ) (hf : 0 < f) (hD : 0 < D) (hj : 0 < j) (hl : 0 < l) (hne : 0 < ne) :
    ne + f * (l ^ 2 - l ^ 2) / (2 * D) - j * (l - l) / D = ne := by
  ring

/-- For the given density profile, the adatom density at the grain boundary divided by the equilibrium density is 1 + f·l²/(2·D·ne) − j·l/(D·ne). -/
theorem supersaturation_ratio_at_boundary (f D j l ne : ℝ) (hf : 0 < f) (hD : 0 < D) (hj : 0 < j) (hl : 0 < l) (hne : 0 < ne) :
    (ne + f * (l ^ 2 - 0 ^ 2) / (2 * D) - j * (l - 0) / D) / ne = 1 + f * l ^ 2 / (2 * D * ne) - j * l / (D * ne) := by
  field_simp
  ring

end AdatomSupersaturationNearAGrainBoundary
